import Mathlib

/-!
# Algebraic steps for the Penn estimate of an insulator's dielectric constant

Consider an insulator with a rigid lattice and independent electrons in filled bands, in a weak, static, long-wavelength field, without local fields. Its electronic dielectric constant is ε = 1 + E_p² Σ w/Δ². Here Δ are the vertical transition energies, and the weights w are non-negative and add up to one. The squared plasma energy E_p² is proportional to the electron density. Replacing every Δ by one average gap gives the Penn estimate.

In the theorems, ns is the electron density and Es is the average (Penn) gap, so that ε − 1 is a constant times ns/Es²; log is the natural logarithm. The symbol x is one transition energy Δ, and b is the weighted mean transition energy Σ wΔ. All four quantities are positive.
-/

open Real

namespace AlgebraicStepsForThePennEstimate

/-- At fixed electron density ns, the derivative of log(ns/Es²) with respect to the average gap Es is −2/Es. -/
theorem deriv_log_density_over_gap_squared (ns Es : ℝ) (hns : 0 < ns) (hEs : 0 < Es) :
    deriv (fun Es ↦ log (ns / Es ^ 2)) Es = (-2) / Es := by
  have hder : HasDerivAt (fun Es ↦ log (ns / Es ^ 2)) _ Es :=
    ((hasDerivAt_const _ ns).fun_div ((hasDerivAt_id' _).fun_pow 2) (by positivity)).log (by positivity)
  rw [hder.deriv]
  field_simp
  ring

/-- For a positive transition energy x and a positive mean transition energy b, the difference between 1/x² and its tangent line at b, 1/b² − 2(x − b)/b³, equals (x − b)²(2x + b)/(x²b³). -/
theorem inverse_square_energy_minus_tangent_at_mean (x b : ℝ) (hx : 0 < x) (hb : 0 < b) :
    1 / x ^ 2 - 1 / b ^ 2 + 2 * (x - b) / b ^ 3 = (x - b) ^ 2 * (2 * x + b) / (x ^ 2 * b ^ 3) := by
  field_simp
  ring

end AlgebraicStepsForThePennEstimate
